import Mathlib

/-!
# Second-order mean energy and orientational entropy of a pair of multipolar molecules

Two rigid, axially symmetric molecules at fixed separation interact through their multipole moments, and their orientations obey classical statistics at temperature T. Let V be the orientation-dependent part of the pair energy; its unweighted average over independent, uniformly distributed axes is zero. To second order in V, it contributes w⁽²⁾ = −⟨V²⟩₀/(2k_BT) to the orientational free energy. This expression is taken as given, as are the thermodynamic relations for a free energy w: the mean energy is ∂(βw)/∂β, with β = 1/(k_BT), and the entropy is S = −∂w/∂T.

In the theorems, vv is the unweighted mean square ⟨V²⟩₀, which is independent of temperature, bb is β, and u is the thermal energy k_BT. All three are positive. Thus w⁽²⁾ appears as (−bb)·vv/2 or as (−vv)/(2u), and minus its derivative with respect to u is the second-order entropy divided by k_B.
-/

open Real

namespace SecondOrderMeanEnergyAndOrientational

/-- For w⁽²⁾ = −β⟨V²⟩₀/2, the second-order mean energy ∂(βw⁽²⁾)/∂β equals 2w⁽²⁾. -/
theorem second_order_mean_energy_eq_twice_free_energy (bb vv : ℝ) (hbb : 0 < bb) (hvv : 0 < vv) :
    deriv (fun bb ↦ bb * ((-bb) * vv / 2)) bb = 2 * ((-bb) * vv / 2) := by
  have hder : HasDerivAt (fun bb ↦ bb * ((-bb) * vv / 2)) _ bb :=
    (hasDerivAt_id' _).fun_mul (((hasDerivAt_id' _).fun_neg.mul_const vv).div_const 2)
  rw [hder.deriv]
  ring

/-- For w⁽²⁾ = −⟨V²⟩₀/(2k_BT), the second-order orientational entropy in units of k_B, −∂w⁽²⁾/∂(k_BT), equals w⁽²⁾/(k_BT). -/
theorem second_order_entropy_eq_free_energy_div_temperature (u vv : ℝ) (hu : 0 < u) (hvv : 0 < vv) :
    -deriv (fun u ↦ (-vv) / (2 * u)) u = (-vv) / (2 * u) / u := by
  have hder : HasDerivAt (fun u ↦ (-vv) / (2 * u)) _ u :=
    (hasDerivAt_const _ (-vv)).fun_div ((hasDerivAt_id' _).const_mul 2) (by positivity)
  rw [hder.deriv]
  ring

end SecondOrderMeanEnergyAndOrientational
